import Mathlib

/-!
# Effective permittivity of two-phase porous films

A porous film consists of empty pores with relative permittivity 1 and volume fraction x, and a skeleton with relative permittivity m. The fields are quasi-static. The volume average of the permittivity is av, and w1 and w2 are the deviations of the local permittivity from av, divided by av, in the pores and in the skeleton.

For flat layers perpendicular to the applied field, kh is the harmonic mean of the permittivity, weighted by volume.

Two further films are filled with coated spheres of all sizes. In film A pore cores sit in skeleton coats, in film B skeleton cores sit in empty coats. Their effective permittivities, given by the coated-sphere formula, are fA and fB. In each film, cA or cB is the core permittivity minus the coat permittivity, divided by the core permittivity plus twice the coat permittivity.
-/

open Real

namespace EffectivePermittivityOfTwoPhasePorous

/-- The relative deviation of the permittivity from its volume average has zero mean over pores and skeleton. -/
theorem mean_relative_permittivity_deviation_eq_zero (x m av w1 w2 : ℝ) (hx : 0 < x) (hm : 0 < m) (hne : av ≠ 0) (eav : av = x + (1 - x) * m)
    (ew1 : w1 = (1 - av) / av) (ew2 : w2 = (m - av) / av) :
    x * w1 + (1 - x) * w2 = 0 := by
  subst ew2 ew1 eav
  ring

/-- The mean square of the relative permittivity deviation equals x(1 − x)(m − 1)²/av². -/
theorem mean_square_relative_permittivity_deviation (x m av w1 w2 : ℝ) (hx : 0 < x) (hm : 0 < m) (hne : av ≠ 0) (hne1 : av ^ 2 ≠ 0)
    (eav : av = x + (1 - x) * m) (ew1 : w1 = (1 - av) / av) (ew2 : w2 = (m - av) / av) :
    x * w1 ^ 2 + (1 - x) * w2 ^ 2 = x * (1 - x) * (m - 1) ^ 2 / av ^ 2 := by
  subst ew2 ew1 eav
  field_simp
  ring

/-- Let w be the relative permittivity deviation (w1 in the pores, w2 in the skeleton) and u the relative field deviation in the layered film (kh − 1 in the pores, kh/m − 1 in the skeleton). With ⟨ ⟩ as the volume average, av · (1 − ⟨w²⟩ − ⟨w²u⟩) equals the harmonic mean kh. -/
theorem layered_film_fluctuation_formula_eq_harmonic_mean (x m av kh w1 w2 : ℝ) (hx : 0 < x) (hm : 0 < m) (hne : x + (1 - x) / m ≠ 0)
    (hne1 : av ≠ 0) (eav : av = x + (1 - x) * m) (ekh : kh = 1 / (x + (1 - x) / m))
    (ew1 : w1 = (1 - av) / av) (ew2 : w2 = (m - av) / av) :
    av * (1 - x * w1 ^ 2 - (1 - x) * w2 ^ 2 - x * w1 ^ 2 * (kh - 1) - (1 - x) * w2 ^ 2 * (kh / m - 1)) = kh := by
  subst ew2 ew1 ekh eav
  grind

/-- For pore cores in skeleton coats, the coated-sphere formula gives the average permittivity av minus the fraction x(1 − x)(m − 1)² / (3av − (1 − 4x)(m − 1)). -/
theorem coated_sphere_permittivity_pore_cores (x m av cA fA : ℝ) (hx : 0 < x) (hm : 0 < m) (hne : 1 - x * cA ≠ 0)
    (hne1 : 3 * av - (1 - 4 * x) * (m - 1) ≠ 0) (eav : av = x + (1 - x) * m)
    (ecA : cA = (1 - m) / (1 + 2 * m)) (efA : fA = m * (1 + 2 * x * cA) / (1 - x * cA)) :
    fA = av - x * (1 - x) * (m - 1) ^ 2 / (3 * av - (1 - 4 * x) * (m - 1)) := by
  subst efA ecA eav
  grind

/-- For skeleton cores in empty coats, the coated-sphere formula gives the average permittivity av minus the fraction x(1 − x)(m − 1)² / (3av − (3 − 4x)(m − 1)). -/
theorem coated_sphere_permittivity_skeleton_cores (x m av cB fB : ℝ) (hx : 0 < x) (hm : 0 < m) (hne : 1 - (1 - x) * cB ≠ 0)
    (hne1 : 3 * av - (3 - 4 * x) * (m - 1) ≠ 0) (eav : av = x + (1 - x) * m)
    (ecB : cB = (m - 1) / (m + 2)) (efB : fB = (1 + 2 * (1 - x) * cB) / (1 - (1 - x) * cB)) :
    fB = av - x * (1 - x) * (m - 1) ^ 2 / (3 * av - (3 - 4 * x) * (m - 1)) := by
  subst efB ecB eav
  grind

end EffectivePermittivityOfTwoPhasePorous
